import Mathlib

/-!
# Decay of the threading dislocation density with film thickness

Threading dislocations in a growing film tilt by θ from the surface normal along four azimuths at right angles. Arms with opposite Burgers vectors (M pairs ±b) annihilate within a capture distance r. The model assumes dilute, uncorrelated arms, no sources, and constant r and θ.

With all Burgers vectors and azimuths equally populated, the number ρ of arms per unit surface area obeys dρ/dx = −Ks·ρ². Here x = h−h₀ is the thickness added beyond the starting thickness h₀, p0 is the density at h₀, and Ks = (1+√2)·r·tanθ/(2M) is the annihilation coefficient, a length.

If one Burgers vector sign is in excess, the total density ps = ρ₊+ρ₋ obeys d(ps)/dx = −Ks·(ps²−Ds²), where Ds = ρ₊−ρ₋ is the conserved surplus of positive over negative arms. All variables in the theorems are positive.
-/

open Real

namespace DecayOfTheThreadingDislocationDensity

/-- The density ρ = p0/(1 + Ks·p0·x) satisfies the rate equation dρ/dx = −Ks·ρ² at every positive added thickness x. -/
theorem density_profile_satisfies_annihilation_rate_equation (x Ks p0 : ℝ) (hx : 0 < x) (hKs : 0 < Ks) (hp0 : 0 < p0) :
    deriv (fun x ↦ p0 / (1 + Ks * p0 * x)) x = (-Ks) * (p0 / (1 + Ks * p0 * x)) ^ 2 := by
  have hder : HasDerivAt (fun x ↦ p0 / (1 + Ks * p0 * x)) _ x :=
    (hasDerivAt_const _ p0).fun_div (((hasDerivAt_id' _).const_mul (Ks * p0)).const_add 1) (by positivity)
  rw [hder.deriv]
  field_simp
  ring

/-- At fixed added thickness x, the logarithmic sensitivity of the density ρ = p0/(1 + Ks·p0·x) to its starting value, p0·∂(ln ρ)/∂p0, equals 1/(1 + Ks·p0·x). -/
theorem logarithmic_sensitivity_to_starting_density (x Ks p0 : ℝ) (hx : 0 < x) (hKs : 0 < Ks) (hp0 : 0 < p0) :
    p0 * deriv (fun p0 ↦ log (p0 / (1 + Ks * p0 * x))) p0 = 1 / (1 + Ks * p0 * x) := by
  have hder : HasDerivAt (fun p0 ↦ log (p0 / (1 + Ks * p0 * x))) _ p0 :=
    ((hasDerivAt_id' _).fun_div ((((hasDerivAt_id' _).const_mul Ks).mul_const x).const_add 1) (by positivity)).log (by positivity)
  rw [hder.deriv]
  field_simp
  ring

/-- For y = (ps − Ds)/(ps + Ds), the rate of change of the total density with a surplus of one sign, −Ks·(ps² − Ds²), multiplied by dy/d(ps) equals −2·Ks·Ds·y. -/
theorem substitution_linearizes_rate_with_sign_surplus (Ks ps Ds : ℝ) (hKs : 0 < Ks) (hps : 0 < ps) (hDs : 0 < Ds) :
    (-Ks) * (ps ^ 2 - Ds ^ 2) * deriv (fun ps ↦ (ps - Ds) / (ps + Ds)) ps = (-2) * Ks * Ds * (ps - Ds) / (ps + Ds) := by
  have hder : HasDerivAt (fun ps ↦ (ps - Ds) / (ps + Ds)) _ ps :=
    ((hasDerivAt_id' _).sub_const Ds).fun_div ((hasDerivAt_id' _).add_const Ds) (by positivity)
  rw [hder.deriv]
  field_simp
  ring

end DecayOfTheThreadingDislocationDensity
